import Mathlib

/-!
# Halide formation on a metal and the temperature dependence of the halogen pressure ceiling

A metal M and an ideal halogen gas X₂ form a condensed halide at temperature T: M + (n/2) X₂ → MXₙ, with nn = n. Metal and halide are pure phases with pressure-independent chemical potentials gM and gH; gX is the standard chemical potential of X₂. NM and NX are the initial moles of metal and X₂, xi the moles of halide formed, rr the gas constant R, and rt = RT. The ratio y = p/p° of X₂ pressure to standard pressure is held constant during reaction; log is the natural logarithm.

Bare metal is stable up to the ceiling pressure p_c, given by ln(p_c/p°) = 2ΔG°/(nRT), where ΔG° = gH − gM − nn·gX/2 is the halide's standard Gibbs energy of formation. With b = 1/T, ΔG° = hh − ss/b, where the standard formation enthalpy hh and entropy ss are taken as constant.
-/

open Real

namespace HalideFormationOnAMetalAnd

/-- At constant temperature and X₂ pressure, the total Gibbs energy of metal, gas and halide has the derivative gH − gM − (n/2)·gX − (n/2)·RT·ln(p/p°) with respect to the moles of halide formed. -/
theorem gibbs_energy_derivative_wrt_halide_formed (xi gM gX gH nn rt y NM NX : ℝ) (hnn : 0 < nn) (hrt : 0 < rt) (hy : 0 < y) (hNM : 0 < NM)
    (hNX : 0 < NX) :
    deriv (fun xi ↦ (NM - xi) * gM + (NX - nn * xi / 2) * (gX + rt * log y) + xi * gH) xi = gH - gM - nn * gX / 2 - nn * rt * log y / 2 := by
  have hder : HasDerivAt (fun xi ↦ (NM - xi) * gM + (NX - nn * xi / 2) * (gX + rt * log y) + xi * gH) _ xi :=
    ((((hasDerivAt_id' _).const_sub NM).mul_const gM).fun_add (((((hasDerivAt_id' _).const_mul nn).div_const 2).const_sub NX).mul_const (gX + rt * log y))).fun_add ((hasDerivAt_id' _).mul_const gH)
  rw [hder.deriv]
  ring

/-- For constant formation enthalpy hh and entropy ss, the expression 2(hh − T·ss)/(nRT) for ln(p_c/p°) has the derivative 2·hh/(nR) with respect to b = 1/T. -/
theorem log_ceiling_pressure_slope_against_inverse_temperature (hh ss nn b rr : ℝ) (hnn : 0 < nn) (hb : 0 < b) (hrr : 0 < rr) :
    deriv (fun b ↦ 2 * (hh - ss / b) * b / (nn * rr)) b = 2 * hh / (nn * rr) := by
  have hder : HasDerivAt (fun b ↦ 2 * (hh - ss / b) * b / (nn * rr)) _ b :=
    (((((hasDerivAt_const _ ss).fun_div (hasDerivAt_id' _) (by positivity)).const_sub hh).const_mul 2).fun_mul (hasDerivAt_id' _)).div_const (nn * rr)
  rw [hder.deriv]
  field_simp
  ring

end HalideFormationOnAMetalAnd
